import Mathlib

/-!
# Pippard superconductor: two identities for the kernel and the reversed field tail

A clean superconductor fills z > 0 and reflects electrons specularly at its surface. A static field B₀ is applied parallel to the surface. The current obeys Pippard's nonlocal law, with London depth λ_L (lam) smaller than the coherence length ξ₀ (xi).

For wave number q along z, current density and vector potential satisfy μ₀j = −K(q)A, where K(q) = (3/(2λ_L²)) ∫₀¹ (1 − ν²)/(1 + x²ν²) dν. Here x = qξ₀, and ν (nu) is the cosine of the angle between the z axis and the separation of source and field points. For qξ₀ ≫ 1, K ≈ a/q with a = 3π/(4ξ₀λ_L²).

At depths z (zz) with a^(−1/3) ≪ z ≪ ξ₀, the field is reversed: B/B₀ ≈ −4/(πaz³). The kernel integral and this asymptotic law are taken as given; the theorems prove two algebraic steps.
-/

open Real

namespace PippardSuperconductorTwoIdentitiesForThe

/-- For positive x = qξ₀ and ν, the integrand (1 − ν²)/(1 + x²ν²) of the Pippard kernel equals (1 + 1/x²)/(1 + x²ν²) − 1/x². -/
theorem pippard_kernel_integrand_partial_fractions (x nu : ℝ) (hx : 0 < x) (hnu : 0 < nu) :
    (1 - nu ^ 2) / (1 + x ^ 2 * nu ^ 2) = (1 + 1 / x ^ 2) / (1 + x ^ 2 * nu ^ 2) - 1 / x ^ 2 := by
  field_simp
  ring

/-- For positive λ_L, ξ₀ and depth z, and with a = 3π/(4ξ₀λ_L²), the expression 4/(πaz³) for the magnitude of the reversed field relative to B₀ equals 16ξ₀λ_L²/(3π²z³). -/
theorem inverse_cube_tail_in_terms_of_london_depth_and_coherence_length (lam xi zz : ℝ) (hlam : 0 < lam) (hxi : 0 < xi) (hzz : 0 < zz) :
    4 / (π * (3 * π / (4 * xi * lam ^ 2)) * zz ^ 3) = 16 * xi * lam ^ 2 / (3 * π ^ 2 * zz ^ 3) := by
  field_simp
  ring

end PippardSuperconductorTwoIdentitiesForThe
